import Mathlib

/-!
# Terms and spectral lines of a one-electron atom

A spinless electron and point nucleus attract by Coulomb's law, nonrelativistically and without external fields. Taken as given: level n has the term (binding energy over hc) Rr·Z²/n², where Z is the nuclear charge number and Rr the atom's Rydberg constant, proportional to its reduced mass. Neglecting recoil, line (n, m), from upper level m to lower level n, has the difference of their terms as wavenumber. Series n starts with its α line (n, n+1); its limit is term n.

ma, Mn and Mp are the electron, nuclear and proton masses; pr and Pc are components, along one axis, of the relative and centre-of-mass momenta. t1s, t2p and t3p are the terms of 1s, 2p and 3p; t3l and t2s are those of the upper and lower states of any Balmer α component. In the line count, n is the number of levels. All variables are positive reals.
-/

open Real

namespace TermsAndSpectralLinesOfA

/-- Along one axis, with electron momentum pr + ma·Pc/(ma + Mn) and nuclear momentum −pr + Mn·Pc/(ma + Mn), the two kinetic energies add up to that of the total mass with momentum Pc plus that of the reduced mass ma·Mn/(ma + Mn) with momentum pr. -/
theorem kinetic_energy_splits_into_centre_of_mass_and_relative_parts (ma Mn pr Pc : ℝ) (hma : 0 < ma) (hMn : 0 < Mn) (hpr : 0 < pr) (hPc : 0 < Pc) :
    (pr + ma * Pc / (ma + Mn)) ^ 2 / (2 * ma) + ((-pr) + Mn * Pc / (ma + Mn)) ^ 2 / (2 * Mn) = Pc ^ 2 / (2 * (ma + Mn)) + pr ^ 2 / (2 * (ma * Mn / (ma + Mn))) := by
  field_simp
  ring

/-- The n(n − 1)/2 lines among n levels, less the n − 1 that end on the lowest level, leave (n − 1)(n − 2)/2. -/
theorem count_of_lines_not_ending_on_lowest_level (n : ℝ) (hn : 0 < n) :
    n * (n - 1) / 2 - (n - 1) = (n - 1) * (n - 2) / 2 := by
  ring

/-- In units of Rr·Z², the α line of series n has the wavenumber (2n + 1)/(n²(n + 1)²). -/
theorem alpha_line_wavenumber (n : ℝ) (hn : 0 < n) :
    1 / n ^ 2 - 1 / (n + 1) ^ 2 = (2 * n + 1) / (n ^ 2 * (n + 1) ^ 2) := by
  field_simp
  ring

/-- In units of Rr·Z², the wavenumber of line (n, m + 1) exceeds that of line (n, m) by (2m + 1)/(m²(m + 1)²), whatever the lower level n. -/
theorem adjacent_line_spacing_independent_of_lower_level (n m : ℝ) (hn : 0 < n) (hm : 0 < m) :
    1 / n ^ 2 - 1 / (m + 1) ^ 2 - (1 / n ^ 2 - 1 / m ^ 2) = (2 * m + 1) / (m ^ 2 * (m + 1) ^ 2) := by
  field_simp
  ring

/-- In units of Rr·Z², the terms of levels m and m + 1 differ by 2/m³ times the factor 1 − (3m + 2)/(2(m + 1)²). -/
theorem adjacent_term_spacing_as_inverse_cube_with_correction (m : ℝ) (hm : 0 < m) :
    1 / m ^ 2 - 1 / (m + 1) ^ 2 = 2 / m ^ 3 * (1 - (3 * m + 2) / (2 * (m + 1) ^ 2)) := by
  field_simp
  ring

/-- In units of Rr·Z², the limit of series n + 1 minus the wavenumber of the α line of series n, which is the signed width of the overlap of the two series, equals (2n² − (n + 1)²)/(n²(n + 1)²). -/
theorem next_series_limit_minus_alpha_line (n : ℝ) (hn : 0 < n) :
    1 / (n + 1) ^ 2 - (1 / n ^ 2 - 1 / (n + 1) ^ 2) = (2 * n ^ 2 - (n + 1) ^ 2) / (n ^ 2 * (n + 1) ^ 2) := by
  field_simp
  ring

/-- The numerator 2n² − (n + 1)² of the signed overlap width of series n and n + 1 equals (n − 1)² − 2. -/
theorem overlap_width_numerator_as_completed_square (n : ℝ) (hn : 0 < n) :
    2 * n ^ 2 - (n + 1) ^ 2 = (n - 1) ^ 2 - 2 := by
  ring

/-- For an ion of nuclear charge number Z, the line (Z·n, Z·m) has the wavenumber Rr·(1/n² − 1/m²), in which the charge has cancelled. -/
theorem nuclear_charge_cancels_in_line_with_scaled_indices (n m Z Rr : ℝ) (hn : 0 < n) (hm : 0 < m) (hZ : 0 < Z) (hRr : 0 < Rr) :
    Rr * Z ^ 2 * (1 / (Z * n) ^ 2 - 1 / (Z * m) ^ 2) = Rr * (1 / n ^ 2 - 1 / m ^ 2) := by
  field_simp

/-- The ratio of the reduced mass for nuclear mass Mn to that of hydrogen, minus 1, equals (ma/Mp)·(Mn − Mp)/(Mn + ma). -/
theorem fractional_reduced_mass_shift_from_hydrogen (ma Mn Mp : ℝ) (hma : 0 < ma) (hMn : 0 < Mn) (hMp : 0 < Mp) :
    ma * Mn / (ma + Mn) / (ma * Mp / (ma + Mp)) - 1 = ma / Mp * (Mn - Mp) / (Mn + ma) := by
  field_simp
  ring

/-- When each state has its own term, the wavenumber of Lyman β minus those of Lyman α and a Balmer α component equals (t3l − t3p) + (t2p − t2s). The ground term cancels, leaving a term difference within level 3 plus one within level 2. -/
theorem lyman_beta_minus_lyman_alpha_and_balmer_alpha_component (t1s t2s t2p t3l t3p : ℝ) (ht1s : 0 < t1s) (ht2s : 0 < t2s) (ht2p : 0 < t2p)
    (ht3l : 0 < t3l) (ht3p : 0 < t3p) :
    t1s - t3p - (t1s - t2p) - (t2s - t3l) = t3l - t3p + (t2p - t2s) := by
  ring

end TermsAndSpectralLinesOfA
